import Mathlib

/-!
# Steady-state balance for self-inhibited tungsten growth from WF₆ and SiH₄

Tungsten grows from WF₆ (A) and excess SiH₄ (B) on a uniform isothermal surface. Both compete for the same sites in Langmuir equilibrium, with adsorption constants KA and KB. Their concentrations next to the surface are cc and the constant cB. WF₆ is consumed at the rate r = ks·θA·θB, with rate constant ks and coverages θA, θB. The effective constants are Kk = KA/(1+KB·cB) and kk = ks·KA·KB·cB/(1+KB·cB)².

In a steady state r equals the supply h(c₀−cc), with mass-transfer coefficient h and bulk WF₆ concentration c₀. With the scaled concentrations x = Kk·cc and a = Kk·c₀ and the Damköhler number Da = kk/h, this reads a−x = Da·x/(1+x)², or Da = G(x), where G(x) = (a−x)(1+x)²/x. Folds, where two steady states merge, occur at zeros of q(x) = 2x²−ax+a. All variables are positive.
-/

open Real

namespace SteadyStateBalanceForSelfInhibited

/-- With competitive Langmuir coverages, the rate ks·θA·θB equals kk·cc/(1+Kk·cc)², with kk and Kk written out. -/
theorem langmuir_rate_in_effective_constants (KA KB cB cc ks : ℝ) (hKA : 0 < KA) (hKB : 0 < KB) (hcB : 0 < cB) (hcc : 0 < cc)
    (hks : 0 < ks) :
    ks * (KA * cc / (1 + KA * cc + KB * cB)) * (KB * cB / (1 + KA * cc + KB * cB)) = ks * KA * KB * cB / (1 + KB * cB) ^ 2 * cc / (1 + KA * cc / (1 + KB * cB)) ^ 2 := by
  field_simp
  ring

/-- The WF₆ coverage θA = KA·cc/(1+KA·cc+KB·cB) equals Kk·cc/(1+Kk·cc), with Kk written out. -/
theorem wf6_coverage_in_effective_constant (KA KB cB cc : ℝ) (hKA : 0 < KA) (hKB : 0 < KB) (hcB : 0 < cB) (hcc : 0 < cc) :
    KA * cc / (1 + KA * cc + KB * cB) = KA * cc / (1 + KB * cB) / (1 + KA * cc / (1 + KB * cB)) := by
  field_simp
  ring

/-- The derivative of the rate kk·cc/(1+Kk·cc)² with respect to the WF₆ concentration cc is kk(1−Kk·cc)/(1+Kk·cc)³. -/
theorem rate_derivative_in_wf6_concentration (cc kk Kk : ℝ) (hcc : 0 < cc) (hkk : 0 < kk) (hKk : 0 < Kk) :
    deriv (fun cc ↦ kk * cc / (1 + Kk * cc) ^ 2) cc = kk * (1 - Kk * cc) / (1 + Kk * cc) ^ 3 := by
  have hder : HasDerivAt (fun cc ↦ kk * cc / (1 + Kk * cc) ^ 2) _ cc :=
    ((hasDerivAt_id' _).const_mul kk).fun_div ((((hasDerivAt_id' _).const_mul Kk).const_add 1).fun_pow 2) (by positivity)
  rw [hder.deriv]
  field_simp
  ring

/-- Scaled consumption minus scaled supply, multiplied by (1+x)², equals the cubic x³ − (a−2)x² + (Da+1−2a)x − a. -/
theorem cleared_balance_eq_cubic (x a Da : ℝ) (hx : 0 < x) (ha : 0 < a) (hDa : 0 < Da) :
    Da * x - (a - x) * (1 + x) ^ 2 = x ^ 3 - (a - 2) * x ^ 2 + (Da + 1 - 2 * a) * x - a := by
  ring

/-- The steady-state Damköhler number G(x) expands to −x² + (a−2)x + 2a − 1 + a/x. -/
theorem steady_state_damkohler_expanded (x a : ℝ) (hx : 0 < x) (ha : 0 < a) :
    (a - x) * (1 + x) ^ 2 / x = (-x ^ 2) + (a - 2) * x + 2 * a - 1 + a / x := by
  field_simp
  ring

/-- At fixed scaled bulk concentration a, the derivative of G with respect to x is −2x + a − 2 − a/x². -/
theorem steady_state_damkohler_derivative (x a : ℝ) (hx : 0 < x) (ha : 0 < a) :
    deriv (fun x ↦ (a - x) * (1 + x) ^ 2 / x) x = (-2) * x + a - 2 - a / x ^ 2 := by
  have hder : HasDerivAt (fun x ↦ (a - x) * (1 + x) ^ 2 / x) _ x :=
    (((hasDerivAt_id' _).const_sub a).fun_mul (((hasDerivAt_id' _).const_add 1).fun_pow 2)).fun_div (hasDerivAt_id' _) (by positivity)
  rw [hder.deriv]
  field_simp
  ring

/-- The derivative of G with respect to x factors as −(1+x)·q(x)/x². -/
theorem steady_state_damkohler_derivative_factored (x a : ℝ) (hx : 0 < x) (ha : 0 < a) :
    deriv (fun x ↦ (a - x) * (1 + x) ^ 2 / x) x = (-(1 + x)) * (2 * x ^ 2 - a * x + a) / x ^ 2 := by
  have hder : HasDerivAt (fun x ↦ (a - x) * (1 + x) ^ 2 / x) _ x :=
    (((hasDerivAt_id' _).const_sub a).fun_mul (((hasDerivAt_id' _).const_add 1).fun_pow 2)).fun_div (hasDerivAt_id' _) (by positivity)
  rw [hder.deriv]
  ring

/-- The fold polynomial q(x) equals 2(x−a/4)² + a(8−a)/8. -/
theorem fold_polynomial_completed_square (x a : ℝ) (hx : 0 < x) (ha : 0 < a) :
    2 * x ^ 2 - a * x + a = 2 * (x - a / 4) ^ 2 + a * (8 - a) / 8 := by
  ring

/-- At the scaled concentration x = 1, the fold polynomial q has the value 2. -/
theorem fold_polynomial_at_one (a : ℝ) (ha : 0 < a) :
    2 * 1 ^ 2 - a * 1 + a = 2 := by
  ring

/-- At the scaled concentration x = 2, the fold polynomial q has the value 8 − a. -/
theorem fold_polynomial_at_two (a : ℝ) (ha : 0 < a) :
    2 * 2 ^ 2 - a * 2 + a = 8 - a := by
  ring

/-- At half the scaled bulk concentration, x = a/2, the fold polynomial q has the value a. -/
theorem fold_polynomial_at_half_bulk_concentration (a : ℝ) (ha : 0 < a) :
    2 * (a / 2) ^ 2 - a * (a / 2) + a = a := by
  ring

/-- For x ≠ 1, with the fold condition a = 2x²/(x−1) substituted for a, the Damköhler number G(x) equals (a−8)x/2 + (7a−2)/2. -/
theorem damkohler_number_at_fold (x : ℝ) (hx : 0 < x) (hne : x - 1 ≠ 0) :
    (2 * x ^ 2 / (x - 1) - x) * (1 + x) ^ 2 / x = (2 * x ^ 2 / (x - 1) - 8) * x / 2 + (7 * (2 * x ^ 2 / (x - 1)) - 2) / 2 := by
  field_simp
  ring

end SteadyStateBalanceForSelfInhibited
